import Mathlib

/-!
# Vibrational Stark broadening: orientational average and sensitivity of the angular parameter

A static electric field broadens the vibrational band of isotropically oriented, immobilised molecules. To second order in the field, the broadening involves the orientational average ⟨(e·p)²(n·d)²⟩, where the unit vectors e, n, p, d point along the light polarisation, field, transition moment and difference dipole. Here zc = (p·d)² = cos²ζ and xc = (e·n)² = cos²χ. Isotropy gives ⟨pᵢpⱼdₖdₗ⟩ = lam1·δᵢⱼδₖₗ + lam2·(δᵢₖδⱼₗ + δᵢₗδⱼₖ).

Pp and Qq are the dimensionless coefficients of the Gaussian line shape's second derivative, with respect to (wavenumber − centre)/width, in the Stark spectra at χ = π/2 and at the magic angle (cos²χ = 1/3), respectively. The last theorem takes as given the formula u = 5(1 − Pp/Qq) for the angular parameter u = 3cos²ζ − 1.
-/

open Real

namespace VibrationalStarkBroadeningOrientationalAverageAnd

/-- For positive zc, the coefficients lam1 = (2 − zc)/15 and lam2 = (3·zc − 1)/30 satisfy 9·lam1 + 6·lam2 = 1, the condition from contracting i with j and k with l in the isotropic tensor. -/
theorem contraction_within_pairs_eq_one (zc lam1 lam2 : ℝ) (hzc : 0 < zc) (elam1 : lam1 = (2 - zc) / 15)
    (elam2 : lam2 = (3 * zc - 1) / 30) :
    9 * lam1 + 6 * lam2 = 1 := by
  subst elam2 elam1
  ring

/-- For positive zc, the coefficients lam1 = (2 − zc)/15 and lam2 = (3·zc − 1)/30 satisfy 3·lam1 + 12·lam2 = zc, the condition from contracting i with k and j with l in the isotropic tensor. -/
theorem contraction_across_pairs_eq_cos_sq_zeta (zc lam1 lam2 : ℝ) (hzc : 0 < zc) (elam1 : lam1 = (2 - zc) / 15)
    (elam2 : lam2 = (3 * zc - 1) / 30) :
    3 * lam1 + 12 * lam2 = zc := by
  subst elam2 elam1
  ring

/-- For positive zc and xc, with lam1 = (2 − zc)/15 and lam2 = (3·zc − 1)/30, the expression lam1 + 2·lam2·xc for the orientational average equals [5 + (3·xc − 1)(3·zc − 1)]/45. -/
theorem orientational_average_in_terms_of_angles (zc xc lam1 lam2 : ℝ) (hzc : 0 < zc) (hxc : 0 < xc) (elam1 : lam1 = (2 - zc) / 15)
    (elam2 : lam2 = (3 * zc - 1) / 30) :
    lam1 + 2 * lam2 * xc = (5 + (3 * xc - 1) * (3 * zc - 1)) / 45 := by
  subst elam2 elam1
  ring

/-- For positive Pp and Qq, the function u = 5(1 − Pp/Qq) satisfies Pp·∂u/∂Pp = −(5 − u), with the derivative taken at fixed Qq. -/
theorem angular_parameter_sensitivity_to_perpendicular_coefficient (Pp Qq : ℝ) (hPp : 0 < Pp) (hQq : 0 < Qq) :
    Pp * deriv (fun Pp ↦ 5 * (1 - Pp / Qq)) Pp = -(5 - 5 * (1 - Pp / Qq)) := by
  have hder : HasDerivAt (fun Pp ↦ 5 * (1 - Pp / Qq)) _ Pp :=
    (((hasDerivAt_id' _).div_const Qq).const_sub 1).const_mul 5
  rw [hder.deriv]
  ring

end VibrationalStarkBroadeningOrientationalAverageAnd
